import Mathlib

/-!
# Bond orders of two trans ligands sharing a metal orbital

A hydride and a chloride stand trans to each other on a Rh(III) centre and share one empty metal σ orbital. Each ligand brings two electrons in a donor orbital. The three orbitals are orthonormal, the donors have equal energy and do not couple directly, and electron repulsion beyond the orbital energies is left out.

The metal orbital lies higher than the donors by the gap d. Its matrix elements with the hydride and chloride donors are −u and −v, so u and v are the positive coupling strengths. Rs = √(u² + v² + d²/4) is half the energy separation of the bonding and antibonding levels.

The binding energy, relative to four electrons on uncoupled donors, is taken as 2·Rs − d. By the Hellmann–Feynman theorem, the bond order of each ligand with the metal is half the derivative of this energy with respect to that ligand's coupling. The metal orbital's electron population is 1 − d/(2·Rs).
-/

open Real

namespace BondOrdersOfTwoTransLigands

/-- Half the derivative of the binding energy with respect to the hydride coupling u, at fixed chloride coupling and gap, equals u/Rs. -/
theorem hydride_bond_order_from_binding_energy (u v d Rs : ℝ) (hu : 0 < u) (hv : 0 < v) (hd : 0 < d)
    (eRs : Rs = √(u ^ 2 + v ^ 2 + d ^ 2 / 4)) :
    deriv (fun u ↦ 2 * √(u ^ 2 + v ^ 2 + d ^ 2 / 4) - d) u / 2 = u / Rs := by
  subst eRs
  have hder : HasDerivAt (fun u ↦ 2 * √(u ^ 2 + v ^ 2 + d ^ 2 / 4) - d) _ u :=
    ((((((hasDerivAt_id' _).fun_pow 2).add_const (v ^ 2)).add_const (d ^ 2 / 4)).sqrt (by positivity)).const_mul 2).sub_const d
  rw [hder.deriv]
  ring

/-- The squares of the hydride bond order u/Rs, the chloride bond order v/Rs and the difference d/(2·Rs) between one and the metal population add up to 1. -/
theorem bond_orders_and_metal_population_sum_rule (u v d Rs : ℝ) (hu : 0 < u) (hv : 0 < v) (hd : 0 < d)
    (eRs : Rs = √(u ^ 2 + v ^ 2 + d ^ 2 / 4)) :
    (u / Rs) ^ 2 + (v / Rs) ^ 2 + (d / (2 * Rs)) ^ 2 = 1 := by
  subst eRs
  field_simp
  rw [Real.sq_sqrt (by positivity)]
  ring

end BondOrdersOfTwoTransLigands
